import Mathlib

/-!
# Mean thickness of separate hemispherical platinum islands

Platinum is deposited on SiO₂ in cycles from MeCpPtMe₃ and O₂. It is modelled as hemispherical islands of equal radius that do not touch. All nuclei are present at cycle 0 with negligible initial size, and the oxide between the islands gains no metal.

Here q is the number of nuclei per substrate area, b is the length by which the metal surface advances along its normal per cycle, and m is the cycle number, taken as a dimensionless continuous variable. The island radius is then b·m, and the mean thickness, meaning the metal volume per substrate area, is 2πq(bm)³/3.
-/

open Real

namespace MeanThicknessOfSeparateHemisphericalPlatinum

/-- The derivative of the mean thickness 2πq(bm)³/3 with respect to the cycle number m is 2πqb³m². -/
theorem deriv_mean_thickness_wrt_cycle_number (q b m : ℝ) (hq : 0 < q) (hb : 0 < b) (hm : 0 < m) :
    deriv (fun m ↦ 2 * π * q * (b * m) ^ 3 / 3) m = 2 * π * q * b ^ 3 * m ^ 2 := by
  have hder : HasDerivAt (fun m ↦ 2 * π * q * (b * m) ^ 3 / 3) _ m :=
    ((((hasDerivAt_id' _).const_mul b).fun_pow 3).const_mul (2 * π * q)).div_const 3
  rw [hder.deriv]
  ring

/-- The mean thickness gained from cycle m − 1 to cycle m equals the growth rate 2πqb³m² at m times the factor 1 − 1/m + 1/(3m²). -/
theorem single_cycle_gain_eq_growth_rate_mul_factor (q b m : ℝ) (hq : 0 < q) (hb : 0 < b) (hm : 0 < m) :
    2 * π * q * b ^ 3 * (m ^ 3 - (m - 1) ^ 3) / 3 = 2 * π * q * b ^ 3 * m ^ 2 * (1 - 1 / m + 1 / (3 * m ^ 2)) := by
  field_simp
  ring

end MeanThicknessOfSeparateHemisphericalPlatinum
